import Mathlib

/-!
# Two algebraic steps for the diffraction line of lognormally distributed spheres

A powder of randomly oriented, strain-free spherical crystallites scatters kinematically. Its size-broadened diffraction line is built from the volume common to a sphere of diameter D and a copy shifted by the distance L. For 0 ≤ L ≤ D this volume is π/6 times the polynomial called cubic, D³ − 3D²L/2 + L³/2; for L > D it is zero.

The diameters, counted in nanometres, are lognormally distributed by number: x = ln D is normally distributed with mean mu and standard deviation sg, so the median diameter is exp(mu). Averaging the common volume requires the moments of order n of this distribution, truncated to D > L. Written as integrals over x, these have an integrand proportional to exp(n·x − (x − mu)²/(2·sg²)).
-/

open Real

namespace TwoAlgebraicStepsForTheDiffraction

/-- For a positive diameter D and a positive shift L, the overlap polynomial D³ − 3D²L/2 + L³/2 equals (D − L)²(D + L/2). -/
theorem sphere_overlap_cubic_factorises (D L cubic : ℝ) (hD : 0 < D) (hL : 0 < L)
    (ecubic : cubic = D ^ 3 - 3 * D ^ 2 * L / 2 + L ^ 3 / 2) :
    cubic = (D - L) ^ 2 * (D + L / 2) := by
  subst ecubic
  ring

/-- For positive sg and mu, the exponent n·x − (x − mu)²/(2·sg²) in the lognormal moment of order n equals n·mu + n²·sg²/2 − (x − mu − n·sg²)²/(2·sg²). -/
theorem lognormal_moment_exponent_completed_square (sg mu x n : ℝ) (hsg : 0 < sg) (hmu : 0 < mu) :
    n * x - (x - mu) ^ 2 / (2 * sg ^ 2) = n * mu + n ^ 2 * sg ^ 2 / 2 - (x - mu - n * sg ^ 2) ^ 2 / (2 * sg ^ 2) := by
  field_simp
  ring

end TwoAlgebraicStepsForTheDiffraction
